import Mathlib

/-!
# Effective permittivity of a dielectric gap with damaged sidewall layers

Two parallel metal planes a distance s apart each carry a damaged layer of thickness d and relative permittivity k_d, with an intact core of relative permittivity k₀ between them. The media are linear, isotropic, insulating and free of space charge, so they act in series. With f = 2d/s and r = k_d/k₀, the effective permittivity divided by k₀ is K = 1/(1−f+f/r), which is taken as given. For 0<f<1 its ceiling is K∞ = 1/(1−f).

Further, x = f(1−1/r), so that K = 1/(1−x), and u = (1−f)(r−1). The quantity w = f/((1−f)r) is the voltage across both damaged layers divided by that across the core. The variable y stands for u or w. The variable q means 1/r in the strong-contrast derivative and r−1 in the saturation curve. Denominators are assumed nonzero.
-/

open Real

namespace EffectivePermittivityOfADielectricGap

/-- The scaled effective permittivity K equals r/(1+u), where u = (1−f)(r−1). -/
theorem scaled_permittivity_eq_contrast_div_one_add_u (f r : ℝ) (hf : 0 < f) (hr : 0 < r) (hne : 1 - f + f / r ≠ 0)
    (hne1 : 1 + (1 - f) * (r - 1) ≠ 0) :
    1 / (1 - f + f / r) = r / (1 + (1 - f) * (r - 1)) := by
  grind

/-- K equals 1 + f(r−1)/(1+u): its increase over 1 is the volume-average increase f(r−1) divided by 1+u. -/
theorem scaled_permittivity_eq_one_add_reduced_volume_increase (f r : ℝ) (hf : 0 < f) (hr : 0 < r) (hne : 1 - f + f / r ≠ 0)
    (hne1 : 1 + (1 - f) * (r - 1) ≠ 0) :
    1 / (1 - f + f / r) = 1 + f * (r - 1) / (1 + (1 - f) * (r - 1)) := by
  grind

/-- K equals K∞/(1+w), where K∞ = 1/(1−f) and w = f/((1−f)r) is the ratio of the layer voltage to the core voltage. -/
theorem scaled_permittivity_eq_ceiling_div_one_add_voltage_ratio (f r : ℝ) (hf : 0 < f) (hr : 0 < r) (hne : 1 - f + f / r ≠ 0)
    (hne1 : 1 + f / ((1 - f) * r) ≠ 0) (hne2 : 1 - f ≠ 0) (hne3 : (1 - f) * r ≠ 0) :
    1 / (1 - f + f / r) = 1 / (1 - f) / (1 + f / ((1 - f) * r)) := by
  field_simp

/-- For positive x ≠ 1, K = 1/(1−x) equals the linear estimate 1+x plus the exact remainder x²/(1−x). -/
theorem scaled_permittivity_eq_linear_term_add_remainder (x : ℝ) (hx : 0 < x) (hne : 1 - x ≠ 0) :
    1 / (1 - x) = 1 + x + x ^ 2 / (1 - x) := by
  field_simp
  ring

/-- At fixed permittivity ratio r, the derivative of K with respect to the damaged fraction f is 1−1/r at f = 0. -/
theorem slope_in_damaged_fraction_at_zero_damage (r : ℝ) (hr : 0 < r) (hne : 1 - 0 + 0 / r ≠ 0) :
    deriv (fun f ↦ 1 / (1 - f + f / r)) 0 = 1 - 1 / r := by
  have hder : HasDerivAt (fun f ↦ 1 / (1 - f + f / r)) _ 0 :=
    (hasDerivAt_const _ 1).fun_div (((hasDerivAt_id' _).const_sub 1).fun_add ((hasDerivAt_id' _).div_const r)) (by positivity)
  rw [hder.deriv]
  ring

/-- For positive y, 1/(1+y) equals 1−y plus the exact remainder y²/(1+y). This factor is K/r for y = u and K/K∞ for y = w. -/
theorem series_factor_eq_linear_term_add_remainder (y : ℝ) (hy : 0 < y) :
    1 / (1 + y) = 1 - y + y ^ 2 / (1 + y) := by
  field_simp
  ring

/-- At fixed permittivity ratio r, the derivative of K with respect to the damaged fraction f is r(r−1) at f = 1, where the layers fill the gap. -/
theorem slope_in_damaged_fraction_at_full_damage (r : ℝ) (hr : 0 < r) (hne : 1 - 1 + 1 / r ≠ 0) :
    deriv (fun f ↦ 1 / (1 - f + f / r)) 1 = r * (r - 1) := by
  have hder : HasDerivAt (fun f ↦ 1 / (1 - f + f / r)) _ 1 :=
    (hasDerivAt_const _ 1).fun_div (((hasDerivAt_id' _).const_sub 1).fun_add ((hasDerivAt_id' _).div_const r)) (by positivity)
  rw [hder.deriv]
  field_simp
  ring

/-- At fixed damaged fraction f, the derivative of K with respect to the permittivity ratio r equals f at r = 1. -/
theorem slope_in_contrast_at_equal_permittivities (f : ℝ) (hf : 0 < f) (hne : 1 - f + f / 1 ≠ 0) :
    deriv (fun r ↦ 1 / (1 - f + f / r)) 1 = f := by
  have hder : HasDerivAt (fun r ↦ 1 / (1 - f + f / r)) _ 1 :=
    (hasDerivAt_const _ 1).fun_div (((hasDerivAt_const _ f).fun_div (hasDerivAt_id' _) (by positivity)).const_add (1 - f)) (by positivity)
  rw [hder.deriv]
  ring

/-- With q = 1/r and f fixed, the derivative of K = 1/(1−f+fq) with respect to q is −f/(1−f)² at the strong-contrast point q = 0. -/
theorem slope_in_inverse_contrast_at_ceiling (f : ℝ) (hf : 0 < f) (hne : 1 - f + f * 0 ≠ 0) (hne1 : (1 - f) ^ 2 ≠ 0) :
    deriv (fun q ↦ 1 / (1 - f + f * q)) 0 = (-f) / (1 - f) ^ 2 := by
  have hder : HasDerivAt (fun q ↦ 1 / (1 - f + f * q)) _ 0 :=
    (hasDerivAt_const _ 1).fun_div (((hasDerivAt_id' _).const_mul f).const_add (1 - f)) (by positivity)
  rw [hder.deriv]
  ring

/-- For positive excess contrast q = r−1, the increase K−1 divided by its ceiling value K∞−1 equals u/(1+u), where u = (1−f)q. -/
theorem permittivity_increase_saturation_curve (f q : ℝ) (hf : 0 < f) (hq : 0 < q) (hne : 1 / (1 - f) - 1 ≠ 0)
    (hne1 : 1 - f + f / (1 + q) ≠ 0) (hne2 : 1 - f ≠ 0) (hne3 : 1 + (1 - f) * q ≠ 0) :
    (1 / (1 - f + f / (1 + q)) - 1) / (1 / (1 - f) - 1) = (1 - f) * q / (1 + (1 - f) * q) := by
  grind

/-- K equals (r/f)/(1+1/w), where 1/w = (1−f)r/f is the ratio of the core voltage to the voltage across both damaged layers. -/
theorem scaled_permittivity_in_inverse_voltage_ratio (f r : ℝ) (hf : 0 < f) (hr : 0 < r) (hne : 1 - f + f / r ≠ 0)
    (hne1 : 1 + (1 - f) * r / f ≠ 0) :
    1 / (1 - f + f / r) = r / f / (1 + (1 - f) * r / f) := by
  field_simp
  ring

end EffectivePermittivityOfADielectricGap
